import Mathlib

/-!
# Radical density versus residence time in a well-mixed discharge

A dilute feed flows through a well-mixed discharge with residence time tau and inlet number density Ns. Feed molecules dissociate at frequency Ks, each releasing on average nu radicals, which react irreversibly at frequency Ws. Unless stated otherwise, Ns, Ks, Ws and nu are constant. The feed density n changes at the rate (Ns−n)/tau − Ks·n, and the radical density r at the rate nu·Ks·n − r/tau − Ws·r. Their steady values are ns and rs. Deviations from ns and rs start at e0 and d0, respectively, and dr is the radical deviation at time t. The decay rates are la = Ks+1/tau and lb = Ws+1/tau. In a gas portion admitted a time t ago, the radical density is rp. For flow-dependent frequencies, aK = d(ln Ks)/d(ln tau) and aW = d(ln Ws)/d(ln tau). Finally, ss = √(Ws/Ks).
-/

open Real

namespace RadicalDensityVersusResidenceTimeIn

/-- At the feed density ns = Ns/(1 + Ks·tau), the net supply of feed by the flow equals its loss by dissociation. -/
theorem steady_feed_density_satisfies_feed_balance (Ks Ns tau ns : ℝ) (hKs : 0 < Ks) (hNs : 0 < Ns) (htau : 0 < tau)
    (ens : ns = Ns / (1 + Ks * tau)) :
    (Ns - ns) / tau = Ks * ns := by
  subst ens
  field_simp
  ring

/-- At the densities ns = Ns/(1 + Ks·tau) and rs = nu·Ns·Ks·tau/((1 + Ks·tau)(1 + Ws·tau)), radical production by dissociation equals the loss through the exhaust plus the loss by reaction. -/
theorem steady_densities_satisfy_radical_balance (Ks Ws Ns nu tau ns rs : ℝ) (hKs : 0 < Ks) (hWs : 0 < Ws) (hNs : 0 < Ns) (hnu : 0 < nu)
    (htau : 0 < tau) (ens : ns = Ns / (1 + Ks * tau))
    (ers : rs = nu * Ns * Ks * tau / ((1 + Ks * tau) * (1 + Ws * tau))) :
    nu * Ks * ns = rs / tau + Ws * rs := by
  subst ers ens
  field_simp

/-- For Ws ≠ Ks, positive initial deviations and t > 0, the deviation dr = d0·exp(−lb·t) + nu·Ks·e0·(exp(−la·t) − exp(−lb·t))/(Ws − Ks) has the time derivative nu·Ks·e0·exp(−la·t) − lb·dr. This is production from the decaying feed deviation minus removal by reaction and exhaust. -/
theorem radical_transient_satisfies_deviation_equation (Ks Ws nu tau t d0 e0 la lb dr : ℝ) (hKs : 0 < Ks) (hWs : 0 < Ws) (hnu : 0 < nu)
    (htau : 0 < tau) (ht : 0 < t) (hd0 : 0 < d0) (he0 : 0 < e0) (hne : Ws - Ks ≠ 0)
    (ela : la = Ks + 1 / tau) (elb : lb = Ws + 1 / tau)
    (edr : dr = d0 * exp ((-lb) * t) + nu * Ks * e0 * (exp ((-la) * t) - exp ((-lb) * t)) / (Ws - Ks)) :
    deriv (fun t ↦ d0 * exp ((-(Ws + 1 / tau)) * t) + nu * Ks * e0 * (exp ((-(Ks + 1 / tau)) * t) - exp ((-(Ws + 1 / tau)) * t)) / (Ws - Ks)) t = nu * Ks * e0 * exp ((-la) * t) - lb * dr := by
  subst edr elb ela
  have hder : HasDerivAt (fun t ↦ d0 * exp ((-(Ws + 1 / tau)) * t) + nu * Ks * e0 * (exp ((-(Ks + 1 / tau)) * t) - exp ((-(Ws + 1 / tau)) * t)) / (Ws - Ks)) _ t :=
    (((hasDerivAt_id' _).const_mul (-(Ws + 1 / tau))).exp.const_mul d0).fun_add (((((hasDerivAt_id' _).const_mul (-(Ks + 1 / tau))).exp.fun_sub ((hasDerivAt_id' _).const_mul (-(Ws + 1 / tau))).exp).const_mul (nu * Ks * e0)).div_const (Ws - Ks))
  rw [hder.deriv]
  field_simp
  ring

/-- At fixed inlet density, the logarithmic derivative of the steady radical density with respect to residence time, d(ln rs)/d(ln tau), equals (1 − Ks·Ws·tau²)/((1 + Ks·tau)(1 + Ws·tau)). -/
theorem log_slope_of_radical_density_at_fixed_inlet_density (Ks Ws Ns nu tau rs : ℝ) (hKs : 0 < Ks) (hWs : 0 < Ws) (hNs : 0 < Ns) (hnu : 0 < nu)
    (htau : 0 < tau) (ers : rs = nu * Ns * Ks * tau / ((1 + Ks * tau) * (1 + Ws * tau))) :
    tau * deriv (fun tau ↦ nu * Ns * Ks * tau / ((1 + Ks * tau) * (1 + Ws * tau))) tau / rs = (1 - Ks * Ws * tau ^ 2) / ((1 + Ks * tau) * (1 + Ws * tau)) := by
  subst ers
  have hder : HasDerivAt (fun tau ↦ nu * Ns * Ks * tau / ((1 + Ks * tau) * (1 + Ws * tau))) _ tau :=
    ((hasDerivAt_id' _).const_mul (nu * Ns * Ks)).fun_div ((((hasDerivAt_id' _).const_mul Ks).const_add 1).fun_mul (((hasDerivAt_id' _).const_mul Ws).const_add 1)) (by positivity)
  rw [hder.deriv]
  field_simp
  ring

/-- In the steady state, the radicals that leave bound in feed molecules (nu·ns), those that leave free (rs) and those that react (Ws·tau·rs) add up to the nu·Ns that the feed could supply. -/
theorem bound_free_and_reacted_radicals_sum_to_supply (Ks Ws Ns nu tau ns rs : ℝ) (hKs : 0 < Ks) (hWs : 0 < Ws) (hNs : 0 < Ns) (hnu : 0 < nu)
    (htau : 0 < tau) (ens : ns = Ns / (1 + Ks * tau))
    (ers : rs = nu * Ns * Ks * tau / ((1 + Ks * tau) * (1 + Ws * tau))) :
    nu * ns + rs + Ws * tau * rs = nu * Ns := by
  subst ers ens
  field_simp
  ring

/-- For Ws ≠ Ks and age t > 0, the density rp = nu·Ns·Ks·(exp(−Ks·t) − exp(−Ws·t))/(Ws − Ks) changes at a rate equal to the production from the remaining feed, nu·Ks·Ns·exp(−Ks·t), minus the reactive loss Ws·rp. -/
theorem gas_portion_radical_density_satisfies_rate_equation (Ks Ws Ns nu t rp : ℝ) (hKs : 0 < Ks) (hWs : 0 < Ws) (hNs : 0 < Ns) (hnu : 0 < nu)
    (ht : 0 < t) (hne : Ws - Ks ≠ 0)
    (erp : rp = nu * Ns * Ks * (exp ((-Ks) * t) - exp ((-Ws) * t)) / (Ws - Ks)) :
    deriv (fun t ↦ nu * Ns * Ks * (exp ((-Ks) * t) - exp ((-Ws) * t)) / (Ws - Ks)) t = nu * Ks * Ns * exp ((-Ks) * t) - Ws * rp := by
  subst erp
  have hder : HasDerivAt (fun t ↦ nu * Ns * Ks * (exp ((-Ks) * t) - exp ((-Ws) * t)) / (Ws - Ks)) _ t :=
    ((((hasDerivAt_id' _).const_mul (-Ks)).exp.fun_sub ((hasDerivAt_id' _).const_mul (-Ws)).exp).const_mul (nu * Ns * Ks)).div_const (Ws - Ks)
  rw [hder.deriv]
  field_simp
  ring

/-- The derivative of tau·rs with respect to tau, divided by rs, equals 1/(1 + Ks·tau) + 1/(1 + Ws·tau). This is the logarithmic slope of tau·rs, to which the radical density is proportional when a fixed number of feed molecules enters per unit time, so that the inlet density grows in proportion to tau. -/
theorem log_slope_of_radical_density_at_fixed_feed_rate (Ks Ws Ns nu tau rs : ℝ) (hKs : 0 < Ks) (hWs : 0 < Ws) (hNs : 0 < Ns) (hnu : 0 < nu)
    (htau : 0 < tau) (ers : rs = nu * Ns * Ks * tau / ((1 + Ks * tau) * (1 + Ws * tau))) :
    deriv (fun tau ↦ tau * (nu * Ns * Ks * tau / ((1 + Ks * tau) * (1 + Ws * tau)))) tau / rs = 1 / (1 + Ks * tau) + 1 / (1 + Ws * tau) := by
  subst ers
  have hder : HasDerivAt (fun tau ↦ tau * (nu * Ns * Ks * tau / ((1 + Ks * tau) * (1 + Ws * tau)))) _ tau :=
    (hasDerivAt_id' _).fun_mul (((hasDerivAt_id' _).const_mul (nu * Ns * Ks)).fun_div ((((hasDerivAt_id' _).const_mul Ks).const_add 1).fun_mul (((hasDerivAt_id' _).const_mul Ws).const_add 1)) (by positivity))
  rw [hder.deriv]
  field_simp
  ring

/-- For positive aK and aW, the expression (1 + aK)/(1 + 1/ss) − (1 + aW)·ss/(1 + ss) simplifies to (aK − aW)·ss/(1 + ss). The expression is the logarithmic slope of the radical density with flow-dependent frequencies, evaluated where Ks·Ws·tau² = 1, that is, where Ks·tau = 1/ss and Ws·tau = ss. -/
theorem flow_dependent_slope_expression_at_geometric_mean_time (Ks Ws aK aW ss : ℝ) (hKs : 0 < Ks) (hWs : 0 < Ws) (haK : 0 < aK) (haW : 0 < aW)
    (ess : ss = √(Ws / Ks)) :
    (1 + aK) / (1 + 1 / ss) - (1 + aW) * ss / (1 + ss) = (aK - aW) * ss / (1 + ss) := by
  subst ess
  field_simp
  ring

end RadicalDensityVersusResidenceTimeIn
